import Mathlib

/-!
# Pressure range of the oxygen vacancy plateau in hafnium oxynitride

In hafnium oxide, nitride ions on oxygen sites (relative charge −1, fixed density Ns) are compensated by doubly positive oxygen vacancies (density v). Defects are dilute; electrons (density n) and holes (density h) are nondegenerate. Neutrality reads 2v + h = Ns + n, giving the plateau v = Ns/2 when carriers are scarce. The equilibrium constants are Ks = n²·v·√p for oxygen removal, with p the oxygen pressure divided by the standard pressure, and Kis = n·h; √Kis is the intrinsic carrier density.

At high pressure, holes compensate the nitrogen and v ≈ Ks·Ns²/(Kis²·√p). At low pressure, electrons compensate the vacancies and v ≈ (2·Ks/√p)^(1/3)/2. The plateau's edges are defined where these limiting laws reach Ns/2: √p = 2·Ks·Ns/Kis² at the high-pressure edge and √p = 2·Ks/Ns³ at the low-pressure edge. Ks, Ns and Kis are positive.
-/

open Real

namespace PressureRangeOfTheOxygenVacancy

/-- At √p = 2·Ks·Ns/Kis², the high-pressure expression Ks·Ns²/(Kis²·√p) for the vacancy density equals the plateau value Ns/2. -/
theorem high_pressure_law_meets_plateau_at_edge (Ks Ns Kis : ℝ) (hKs : 0 < Ks) (hNs : 0 < Ns) (hKis : 0 < Kis) :
    Ks * Ns ^ 2 / (Kis ^ 2 * (2 * Ks * Ns / Kis ^ 2)) = Ns / 2 := by
  field_simp

/-- The ratio of the high to the low edge pressure, written as the squared ratio of their values of √p, equals (Ns/√Kis)⁸. This is the eighth power of the nitrogen density over the intrinsic carrier density, independent of Ks. -/
theorem edge_pressure_ratio_eq_nitrogen_over_intrinsic_density_pow_eight (Ks Ns Kis : ℝ) (hKs : 0 < Ks) (hNs : 0 < Ns) (hKis : 0 < Kis) :
    (2 * Ks * Ns / Kis ^ 2 / (2 * Ks / Ns ^ 3)) ^ 2 = (Ns / √Kis) ^ 8 := by
  grind

end PressureRangeOfTheOxygenVacancy
